import Mathlib

/-!
# Diffusion Monte Carlo without branching: drift field and a relaxing mode for hydrogen with an exponential guide

In diffusion Monte Carlo without branching, walkers diffuse and drift in the field F = 2∇ψ_T/ψ_T of a positive guide function ψ_T, and their density relaxes to ψ_T². Consider a hydrogen atom with a fixed nucleus, in atomic units, and the normalised guide ψ_T = √(a³/π) exp(−ar). Here r > 0 is the electron–nucleus distance and a > 0 the guide exponent. The symbol ps is the value of ψ_T at r, and Fh = 2(dψ_T/dr)/ψ_T is the radial component of F.

A density with only the spherical n = 2 mode excited is ψ_T²[1 + (x − 1) exp(x) exp(−3a²τ/8)], where τ is imaginary time and x = ar/2 is the scaled distance. The derivative of (x − 1) exp(x) with respect to x enters the argument that this density is non-negative for τ ≥ 0.
-/

open Real

namespace DiffusionMonteCarloWithoutBranchingDrift

/-- For the guide ψ_T = √(a³/π) exp(−ar), the radial component of the drift field, 2(dψ_T/dr)/ψ_T, equals −2a at every distance r > 0. -/
theorem radial_drift_field_of_exponential_guide (r a ps Fh : ℝ) (hr : 0 < r) (ha : 0 < a) (eps : ps = √(a ^ 3 / π) * exp ((-a) * r))
    (eFh : Fh = 2 * deriv (fun r ↦ √(a ^ 3 / π) * exp ((-a) * r)) r / ps) :
    Fh = (-2) * a := by
  subst eFh eps
  have hder : HasDerivAt (fun r ↦ √(a ^ 3 / π) * exp ((-a) * r)) _ r :=
    ((hasDerivAt_id' _).const_mul (-a)).exp.const_mul (√(a ^ 3 / π))
  rw [hder.deriv]
  field_simp

/-- For x > 0, the spatial factor (x − 1) exp(x) of the relaxing mode has the derivative x exp(x) with respect to x. -/
theorem derivative_of_relaxing_mode_factor (x : ℝ) (hx : 0 < x) :
    deriv (fun x ↦ (x - 1) * exp x) x = x * exp x := by
  have hder : HasDerivAt (fun x ↦ (x - 1) * exp x) _ x :=
    ((hasDerivAt_id' _).sub_const 1).fun_mul (hasDerivAt_id' _).exp
  rw [hder.deriv]
  ring

end DiffusionMonteCarloWithoutBranchingDrift
